import Mathlib

/-!
# Two identities for a lossless matching network feeding a plasma load

A lossless linear network feeds a plasma load Z = Rs + i·Xs at fixed frequency. Supply-side voltage and current obey V₁ = AV₂ + BI₂, I₁ = CV₂ + DI₂, with I₂ flowing into the load. Reflection is measured against the reference resistance R0s. For any load ζ = za + i·zb, the forward and reflected voltages are M·I₂/2 and N·I₂/2, where M = qζ + B + R0s·D, N = pζ + B − R0s·D, q = A + R0s·C and p = A − R0s·C. The network is matched to Z, meaning N = 0 at ζ = Z. Losslessness then gives M = q(ζ + Z*), N = p(ζ − Z) and |p|² = |q|² = R0s/Rs. The second theorem takes A = A1, B = i·bs, C = i·c1, D = Ds, with A1, bs, c1, Ds real.
-/

open Real

namespace TwoIdentitiesForALosslessMatching

/-- For positive Rs and R0s and any load ζ = za + i·zb, (R0s/Rs)(|ζ + Z*|² − |ζ − Z|²) = 4·R0s·Re ζ. This is the power balance |M|² − |N|² = 4·R0s·Re ζ with the matched forms of M and N inserted. -/
theorem matched_wave_amplitudes_satisfy_power_balance (Rs R0s Xs za zb : ℝ) (hRs : 0 < Rs) (hR0s : 0 < R0s) :
    R0s / Rs * ((za + Rs) ^ 2 + (zb - Xs) ^ 2 - (za - Rs) ^ 2 - (zb - Xs) ^ 2) = 4 * R0s * za := by
  field_simp
  ring

/-- For positive Rs and R0s, if Ds and bs take the values that the match to Z requires, the determinant AD − BC = A1·Ds + bs·c1 equals Rs·|q|²/R0s, where |q|² = A1² + c1²·R0s². -/
theorem matched_network_determinant (Rs R0s Xs A1 c1 Ds bs : ℝ) (hRs : 0 < Rs) (hR0s : 0 < R0s)
    (eDs : Ds = (A1 * Rs + c1 * R0s * Xs) / R0s) (ebs : bs = c1 * R0s * Rs - A1 * Xs) :
    A1 * Ds + bs * c1 = Rs * (A1 ^ 2 + c1 ^ 2 * R0s ^ 2) / R0s := by
  subst ebs eDs
  field_simp
  ring

end TwoIdentitiesForALosslessMatching
